import Mathlib

/-!
# A level coupled to a semi-infinite tight-binding chain: resolvent and resonance identities

A level |d⟩ of energy ε couples with hopping energy V to the first site of a semi-infinite chain with zero site energies and hopping energy J. The first-site resolvent element of the uncoupled chain obeys g = 1/(z − J²g), and that of the coupled level is G = 1/(z − ε − V²g).

In the theorems, Js is J, ds is δ = ε/J, ls is λ = V²/J², and x is the energy E/J. The variable w, here real and positive, parametrises z = J(w + 1/w); the physical branch has w < 1.

For 0 < λ < 1 and δ² < 4(1 − λ), the level's energy density in the band is λ√(4J² − E²)/(2πD(E)). The denominator D vanishes at E_r ± iħγ/2, with resonance energy E_r = (2 − λ)ε/(2(1 − λ)) and width ħγ = λJ√(4(1 − λ) − δ²)/(1 − λ).
-/

open Real

namespace ALevelCoupledToASemi

/-- For z = J(w + 1/w) with w and J positive, g = w/J satisfies the chain's equation g = 1/(z − J²g), provided the denominator is nonzero. -/
theorem chain_resolvent_solves_self_consistency (w Js : ℝ) (hw : 0 < w) (hJs : 0 < Js) (hne : Js * (w + 1 / w) - Js ^ 2 * (w / Js) ≠ 0) :
    1 / (Js * (w + 1 / w) - Js ^ 2 * (w / Js)) = w / Js := by
  field_simp
  ring

/-- With z = J(w + 1/w) and g = w/J, the level's resolvent element 1/(z − ε − V²g) equals w/(J[1 − δw + (1 − λ)w²]), for positive w, J and λ and nonzero denominators. -/
theorem level_resolvent_closed_form (w Js ds ls : ℝ) (hw : 0 < w) (hJs : 0 < Js) (hls : 0 < ls)
    (hne : Js * (w + 1 / w) - ds * Js - ls * Js ^ 2 * (w / Js) ≠ 0)
    (hne1 : Js * (1 - ds * w + (1 - ls) * w ^ 2) ≠ 0) :
    1 / (Js * (w + 1 / w) - ds * Js - ls * Js ^ 2 * (w / Js)) = w / (Js * (1 - ds * w + (1 - ls) * w ^ 2)) := by
  field_simp
  ring

/-- The scaled denominator of the energy density, D/J² = [(1 − λ/2)x − δ]² + λ²(4 − x²)/4, equals the quadratic (1 − λ)x² − (2 − λ)δx + δ² + λ². -/
theorem density_denominator_expands_to_quadratic (x ds ls : ℝ) (hls : 0 < ls) :
    ((1 - ls / 2) * x - ds) ^ 2 + ls ^ 2 * (4 - x ^ 2) / 4 = (1 - ls) * x ^ 2 - (2 - ls) * ds * x + ds ^ 2 + ls ^ 2 := by
  ring

/-- For positive λ ≠ 1, the quadratic D/J² equals (1 − λ)[(x − E_r/J)² + (ħγ/(2J))²], where E_r/J stands for (2 − λ)δ/(2(1 − λ)) and (ħγ/(2J))² for λ²(4(1 − λ) − δ²)/(4(1 − λ)²). -/
theorem density_denominator_completed_square (x ds ls : ℝ) (hls : 0 < ls) (hne : 2 * (1 - ls) ≠ 0) (hne1 : 4 * (1 - ls) ^ 2 ≠ 0) :
    (1 - ls) * ((x - (2 - ls) * ds / (2 * (1 - ls))) ^ 2 + ls ^ 2 * (4 * (1 - ls) - ds ^ 2) / (4 * (1 - ls) ^ 2)) = (1 - ls) * x ^ 2 - (2 - ls) * ds * x + ds ^ 2 + ls ^ 2 := by
  grind

end ALevelCoupledToASemi
